import Mathlib

/-!
# Start-up of a silicon wafer's response to an exponentially decaying flash

A flash switches on abruptly at time t = 0 and generates excess carriers in a silicon wafer that has none before. The excess carrier density is uniform across the thickness, and the mobilities and the carrier lifetime a are constant. The flash decays with time constant f, longer than a. The generation rate per volume is g at t = 0 and Gs = g·exp(−t/f) at time t; ns is the excess carrier density at time t. The rate constant ks = 1/a − 1/f is the reciprocal of the apparent lifetime that the steady-state analysis (density divided by generation rate) gives once the start-up has died out. The variable x = exp(−ks·t) is the ratio of the start-up term to the flash term in the density, taken without sign. The transient analysis takes the lifetime as minus the density divided by its time derivative.
-/

open Real

namespace StartUpOfASiliconWafer

/-- The apparent steady-state lifetime 1/ks deviates from the true lifetime a by the relative error a/(f − a). -/
theorem apparent_lifetime_relative_error (a f ks : ℝ) (ha : 0 < a) (hf : 0 < f) (hne : ks ≠ 0) (hne1 : f - a ≠ 0)
    (eks : ks = 1 / a - 1 / f) :
    (1 / ks - a) / a = a / (f - a) := by
  subst eks
  field_simp
  ring

/-- The excess carrier density with flash term and start-up term satisfies the rate equation: its time derivative equals the generation rate minus the density divided by the lifetime. -/
theorem carrier_density_satisfies_rate_equation (t a f g Gs ks ns : ℝ) (ht : 0 < t) (ha : 0 < a) (hf : 0 < f) (hg : 0 < g) (hne : ks ≠ 0)
    (hne1 : 1 / a - 1 / f ≠ 0) (eGs : Gs = g * exp ((-t) / f)) (eks : ks = 1 / a - 1 / f)
    (ens : ns = g / ks * (exp ((-t) / f) - exp ((-t) / a))) :
    deriv (fun t ↦ g / (1 / a - 1 / f) * (exp ((-t) / f) - exp ((-t) / a))) t = Gs - ns / a := by
  subst ens eks eGs
  have hder : HasDerivAt (fun t ↦ g / (1 / a - 1 / f) * (exp ((-t) / f) - exp ((-t) / a))) _ t :=
    (((hasDerivAt_id' _).fun_neg.div_const f).exp.fun_sub ((hasDerivAt_id' _).fun_neg.div_const a).exp).const_mul (g / (1 / a - 1 / f))
  rw [hder.deriv]
  grind

/-- The expression for the excess carrier density is zero at t = 0, when the flash switches on. -/
theorem carrier_density_zero_at_flash_onset (a f g : ℝ) (ha : 0 < a) (hf : 0 < f) (hg : 0 < g) (hne : 1 / a - 1 / f ≠ 0) :
    g / (1 / a - 1 / f) * (exp ((-0) / f) - exp ((-0) / a)) = 0 := by
  ring

/-- The derivative of the transient lifetime f·(1 − x)/(1 − x·f/a) with respect to x, at x = 0, is f·(f/a − 1). -/
theorem transient_lifetime_deriv_at_zero_startup_ratio (a f : ℝ) (ha : 0 < a) (hf : 0 < f) (hne : 1 - 0 * f / a ≠ 0) :
    deriv (fun x ↦ f * (1 - x) / (1 - x * f / a)) 0 = f * (f / a - 1) := by
  have hder : HasDerivAt (fun x ↦ f * (1 - x) / (1 - x * f / a)) _ 0 :=
    (((hasDerivAt_id' _).const_sub 1).const_mul f).fun_div ((((hasDerivAt_id' _).mul_const f).div_const a).const_sub 1) (by positivity)
  rw [hder.deriv]
  ring

end StartUpOfASiliconWafer
